import Mathlib

/-!
# Shockley–Read–Hall recombination through a single defect level

A nondegenerate semiconductor holds defects of density nt with a single level, and a fraction occ of them is occupied by an electron. Electrons (density nn) and holes (density pp) are captured with coefficients cn and cp. An occupied defect emits electrons at the rate cn·n1, an empty one emits holes at the rate cp·p1. The equilibrium densities are n0 and p0, and d is the excess density, equal for electrons and holes.

The lifetimes are for p-type material, with n0 neglected: srh at excess density d, lowlim in the limit of low injection, and tn + tp in the limit of high injection, where tn = 1/(nt·cn) and tp = 1/(nt·cp). The ratio of the low- to the high-injection lifetime is r, and kcurve is the value of tp/tn = cn/cp calculated from r.
-/

open Real

namespace ShockleyReadHallRecombinationThroughA

/-- At the given occupation occ, the net rate of electron capture by the defects equals the net rate of hole capture. -/
theorem electron_capture_balances_hole_capture (cn cp nt nn pp n1 p1 occ : ℝ) (hcn : 0 < cn) (hcp : 0 < cp) (hnt : 0 < nt)
    (hnn : 0 < nn) (hpp : 0 < pp) (hn1 : 0 < n1) (hp1 : 0 < p1)
    (eocc : occ = (cn * nn + cp * p1) / (cn * (nn + n1) + cp * (pp + p1))) :
    nt * cn * ((1 - occ) * nn - occ * n1) = nt * cp * (occ * pp - (1 - occ) * p1) := by
  subst eocc
  field_simp
  ring

/-- At the same occupation, the net electron capture rate equals the Shockley–Read–Hall expression, with nn·pp − n1·p1 in the numerator. -/
theorem net_capture_rate_eq_srh_rate (cn cp nt nn pp n1 p1 occ : ℝ) (hcn : 0 < cn) (hcp : 0 < cp) (hnt : 0 < nt)
    (hnn : 0 < nn) (hpp : 0 < pp) (hn1 : 0 < n1) (hp1 : 0 < p1)
    (eocc : occ = (cn * nn + cp * p1) / (cn * (nn + n1) + cp * (pp + p1))) :
    nt * cn * ((1 - occ) * nn - occ * n1) = (nn * pp - n1 * p1) / ((nn + n1) / (nt * cp) + (pp + p1) / (nt * cn)) := by
  subst eocc
  field_simp
  ring

/-- When both carrier densities rise by d above equilibrium, their product rises by d·(n0 + p0 + d). -/
theorem density_product_excess_factors (n0 p0 d : ℝ) (hn0 : 0 < n0) (hp0 : 0 < p0) (hd : 0 < d) :
    (n0 + d) * (p0 + d) - n0 * p0 = d * (n0 + p0 + d) := by
  ring

/-- The lifetime at excess density d is the mean of the low- and high-injection lifetimes, weighted with p0 and d. -/
theorem lifetime_eq_weighted_mean_of_limits (p0 n1 p1 d tn tp lowlim srh : ℝ) (hp0 : 0 < p0) (hn1 : 0 < n1) (hp1 : 0 < p1)
    (hd : 0 < d) (htn : 0 < tn) (htp : 0 < tp)
    (elowlim : lowlim = tn * (1 + p1 / p0) + tp * n1 / p0)
    (esrh : srh = (tp * (n1 + d) + tn * (p0 + p1 + d)) / (p0 + d)) :
    srh = (p0 * lowlim + d * (tn + tp)) / (p0 + d) := by
  subst esrh elowlim
  field_simp
  ring

/-- With kcurve calculated from r by the given formula, the expression for the ratio of low- to high-injection lifetime returns r. This holds for r ≠ n1/p0 and kcurve ≠ −1. -/
theorem defect_parameter_curve_reproduces_lifetime_ratio (p0 n1 p1 r kcurve : ℝ) (hp0 : 0 < p0) (hn1 : 0 < n1) (hp1 : 0 < p1) (hr : 0 < r)
    (hne : r - n1 / p0 ≠ 0) (hne1 : 1 + kcurve ≠ 0)
    (ekcurve : kcurve = (1 + p1 / p0 - r) / (r - n1 / p0)) :
    (1 + p1 / p0 + kcurve * n1 / p0) / (1 + kcurve) = r := by
  subst ekcurve
  grind

end ShockleyReadHallRecombinationThroughA
